import Mathlib

/-!
# Shear deformation potential and density of states of free electrons

Independent electrons at zero temperature move in an empty crystal lattice, that is, in zero potential. The lattice is sheared at constant volume by x → eᵘx, y → e⁻ᵘy, z → z, where u is the dimensionless shear parameter. The reduced components of each wave vector stay fixed. Kx, Ky and Kz are the Cartesian components of a plane wave's wave vector (crystal wave vector plus reciprocal lattice vector) before the shear, all taken as positive. Units are chosen with ħ = m = 1, m being the electron mass, so the unsheared kinetic energy is (Kx² + Ky² + Kz²)/2. The Fermi energy of the unsheared lattice is en, counted from zero kinetic energy. The occupied states fill a sphere, and the electron density is proportional to (√en)³, with a constant factor that is left out.
-/

open Real

namespace ShearDeformationPotentialAndDensityOf

/-- The derivative of a plane wave's kinetic energy with respect to the shear parameter u, taken at u = 0, is −(Kx² − Ky²). This is the deformation potential for the shear. -/
theorem deriv_kinetic_energy_at_zero_shear (Kx Ky Kz : ℝ) (hKx : 0 < Kx) (hKy : 0 < Ky) (hKz : 0 < Kz) :
    deriv (fun u ↦ (Kx ^ 2 * exp ((-2) * u) + Ky ^ 2 * exp (2 * u) + Kz ^ 2) / 2) 0 = -(Kx ^ 2 - Ky ^ 2) := by
  have hder : HasDerivAt (fun u ↦ (Kx ^ 2 * exp ((-2) * u) + Ky ^ 2 * exp (2 * u) + Kz ^ 2) / 2) _ 0 :=
    (((((hasDerivAt_id' _).const_mul (-2)).exp.const_mul (Kx ^ 2)).fun_add (((hasDerivAt_id' _).const_mul 2).exp.const_mul (Ky ^ 2))).add_const (Kz ^ 2)).div_const 2
  rw [hder.deriv]
  simp
  ring

/-- For an electron density proportional to (√en)³, the derivative of the density with respect to the Fermi energy, divided by the density, is 3/(2 en). -/
theorem density_of_states_per_electron (en : ℝ) (hen : 0 < en) :
    deriv (fun en ↦ (√en) ^ 3) en / (√en) ^ 3 = 3 / (2 * en) := by
  have hder : HasDerivAt (fun en ↦ (√en) ^ 3) _ en :=
    ((hasDerivAt_id' _).sqrt (by positivity)).fun_pow 3
  rw [hder.deriv]
  grind

end ShearDeformationPotentialAndDensityOf
